import Mathlib

/-!
# Rotational levels of a Γ₈ quartet coupled linearly to a t₂ vibration

A Mo⁵⁺ octahedron of Ba₂YMoO₆ is modelled as an isolated Γ₈ quartet coupled linearly, with strength V, to one harmonic t₂ vibration of mass M and frequency ω. Energies are in units of ħω, lengths in units of ℓ = √(ħ/(Mω)). Here q is the magnitude of the vibrational displacement, and kk = Vℓ/(ħω) is the dimensionless coupling, which also equals the radius of the trough of the lower adiabatic sheet. The half-integer jj is the conserved angular momentum (vibrational plus pseudospin ½), and kap = jj + 1/2. The radial equation on the lower sheet contains the centrifugal term kap²/(2q²), and the sheet's Berry connection is that of a monopole of strength ½. For large kk, first-order perturbation theory about the trough gives the lowest level for each jj, through order kk⁻⁴, as −kk²/2 + 1/2 + kap²/(2kk²) + 3kap²/(4kk⁴). This expression is taken as given.
-/

open Real

namespace RotationalLevelsOfAQuartetCoupled

/-- For positive q and jj, the centrifugal term (jj + 1/2)²/(2q²) is the sum of the monopole's rotational energy (jj(jj + 1) − 1/4)/(2q²) and the diagonal correction 1/(4q²). -/
theorem centrifugal_term_eq_monopole_rotation_plus_diagonal_correction (q jj : ℝ) (hq : 0 < q) (hjj : 0 < jj) :
    (jj + 1 / 2) ^ 2 / (2 * q ^ 2) = (jj * (jj + 1) - 1 / 4) / (2 * q ^ 2) + 1 / (4 * q ^ 2) := by
  ring

/-- For positive kk and kap, the derivative of the centrifugal term kap²/(2q²) with respect to q, taken at the trough radius q = kk, is −kap²/kk³. -/
theorem centrifugal_term_slope_at_trough (kk kap : ℝ) (hkk : 0 < kk) (hkap : 0 < kap) :
    deriv (fun q ↦ kap ^ 2 / (2 * q ^ 2)) kk = (-kap ^ 2) / kk ^ 3 := by
  have hder : HasDerivAt (fun q ↦ kap ^ 2 / (2 * q ^ 2)) _ kk :=
    (hasDerivAt_const _ (kap ^ 2)).fun_div (((hasDerivAt_id' _).fun_pow 2).const_mul 2) (by positivity)
  rw [hder.deriv]
  field_simp
  ring

/-- For positive kk, the strong-coupling energy expression through order kk⁻⁴ at kap = 2 (jj = 3/2) exceeds its value at kap = 1 (jj = 1/2) by 3/(2kk²) + 9/(4kk⁴), in units of ħω. -/
theorem first_rotational_gap_of_truncated_expansion (kk : ℝ) (hkk : 0 < kk) :
    (-kk ^ 2) / 2 + 1 / 2 + 2 ^ 2 / (2 * kk ^ 2) + 3 * 2 ^ 2 / (4 * kk ^ 4) - ((-kk ^ 2) / 2 + 1 / 2 + 1 ^ 2 / (2 * kk ^ 2) + 3 * 1 ^ 2 / (4 * kk ^ 4)) = 3 / (2 * kk ^ 2) + 9 / (4 * kk ^ 4) := by
  ring

end RotationalLevelsOfAQuartetCoupled
